import Mathlib

/-!
# Image-force correction to Fowler–Nordheim tunnelling

An electron tunnels from a plane metal at zero temperature into a dielectric (WKB transmission, SI units). At distance x it meets the barrier ph − qs·Fs·x − qs²/(16π·ep·x). Here ph is the barrier height without image force (an energy), qs the elementary charge, Fs the field in the dielectric, ep the permittivity screening the image, ms the tunnelling mass and hb the reduced Planck constant. xi is x in units of the triangular barrier's width ph/(qs·Fs); fsym and f denote the scaled field qs³·Fs/(4π·ep·ph²).

The image force multiplies the tunnelling exponent by v(f), its derivative with respect to ph by t = v−(4/3)f·dv/df, and its derivative with respect to 1/Fs by s = v−f·dv/df. Between f=0 and f=1, v is approximated by the interpolation va = 1−f+(f·ln f)/6; ta and sa are the corresponding approximations of t and s.
-/

open Real

namespace ImageForceCorrectionToFowlerNordheim

/-- At the distance x = ph·xi/(qs·Fs) from the metal, the barrier with the image term equals ph·(1 − xi − fsym/(4·xi)). -/
theorem image_barrier_in_scaled_variables (xi qs ph Fs ep fsym : ℝ) (hxi : 0 < xi) (hqs : 0 < qs) (hph : 0 < ph) (hFs : 0 < Fs)
    (hep : 0 < ep) (efsym : fsym = qs ^ 3 * Fs / (4 * π * ep * ph ^ 2)) :
    ph - qs * Fs * (ph * xi / (qs * Fs)) - qs ^ 2 / (16 * π * ep * (ph * xi / (qs * Fs))) = ph * (1 - xi - fsym / (4 * xi)) := by
  subst efsym
  field_simp
  ring

/-- With d = hb·qs·Fs/(2√(2·ms·ph)), the energy scale over which transmission through the triangular barrier decays, the current-density prefactor qs·ms·d²/(2π²·hb³) equals qs³·Fs²/(16π²·hb·ph), which does not contain the mass. -/
theorem mass_cancels_from_current_prefactor (qs ph Fs ms hb : ℝ) (hqs : 0 < qs) (hph : 0 < ph) (hFs : 0 < Fs) (hms : 0 < ms)
    (hhb : 0 < hb) :
    qs * ms / (2 * π ^ 2 * hb ^ 3) * (hb * qs * Fs / (2 * √(2 * ms * ph))) ^ 2 = qs ^ 3 * Fs ^ 2 / (16 * π ^ 2 * hb * ph) := by
  field_simp
  rw [Real.sq_sqrt (by positivity)]
  ring

/-- For f > 0, the interpolated exponent factor 1 − f + (f·ln f)/6 has the derivative −5/6 + (ln f)/6 with respect to the scaled field f. -/
theorem derivative_of_interpolated_exponent_factor (f : ℝ) (hf : 0 < f) :
    deriv (fun f ↦ 1 - f + f * log f / 6) f = (-5) / 6 + log f / 6 := by
  have hder : HasDerivAt (fun f ↦ 1 - f + f * log f / 6) _ f :=
    ((hasDerivAt_id' _).const_sub 1).fun_add (((hasDerivAt_id' _).fun_mul ((hasDerivAt_id' _).log (by positivity))).div_const 6)
  rw [hder.deriv]
  field_simp
  ring

/-- For f > 0, the slope factor va − f·dva/df formed from the interpolation equals sa = 1 − f/6. -/
theorem slope_factor_from_interpolation (f sa va : ℝ) (hf : 0 < f) (esa : sa = 1 - f / 6) (eva : va = 1 - f + f * log f / 6) :
    va - f * deriv (fun f ↦ 1 - f + f * log f / 6) f = sa := by
  subst eva esa
  have hder : HasDerivAt (fun f ↦ 1 - f + f * log f / 6) _ f :=
    ((hasDerivAt_id' _).const_sub 1).fun_add (((hasDerivAt_id' _).fun_mul ((hasDerivAt_id' _).log (by positivity))).div_const 6)
  rw [hder.deriv]
  field_simp
  ring

/-- For f > 0, the factor va − (4/3)·f·dva/df formed from the interpolation equals ta = 1 + f/9 − (f·ln f)/18. -/
theorem barrier_height_derivative_factor_from_interpolation (f ta va : ℝ) (hf : 0 < f) (eta : ta = 1 + f / 9 - f * log f / 18)
    (eva : va = 1 - f + f * log f / 6) :
    va - 4 * f * deriv (fun f ↦ 1 - f + f * log f / 6) f / 3 = ta := by
  subst eva eta
  have hder : HasDerivAt (fun f ↦ 1 - f + f * log f / 6) _ f :=
    ((hasDerivAt_id' _).const_sub 1).fun_add (((hasDerivAt_id' _).fun_mul ((hasDerivAt_id' _).log (by positivity))).div_const 6)
  rw [hder.deriv]
  field_simp
  ring

end ImageForceCorrectionToFowlerNordheim
